import Mathlib

/-!
# Ewald summation: costs of the two sums and the mesh alias ratio

Forces on Ns ions in a periodic cube of volume Vs are computed by Ewald summation with splitting parameter a (an inverse length). The accuracy parameter ps sets the real-space cutoff r_c = √ps/a and the wave-number cutoff k_c = 2a√ps. For independent, uniformly distributed ions, the number of pairs within r_c is taken as (Ns²/(2Vs))(4π/3)r_c³, each costing a constant time ta. In the large-cell limit, the number of wave vectors within k_c, counting k and −k once, is (Vs/(2(2π)³))(4π/3)k_c³, each costing a constant time tb per ion.

In the mesh variant, charges are spread by B-splines of order P onto a mesh of spacing h = 2π/(3k_c). For a mode of wave number k along an axis, u = k/k_c, so kh = 2πu/3. Its nearest alias has relative weight of magnitude [kh/(2π − kh)]^P.
-/

open Real

namespace EwaldSummationCostsOfTheTwo

/-- The time per pair times the number of pairs within the cutoff √ps/a equals (2π/3)·ta·ps^(3/2)·Ns²/(Vs·a³). -/
theorem real_space_time_at_fixed_accuracy (a Ns Vs ps ta : ℝ) (ha : 0 < a) (hNs : 0 < Ns) (hVs : 0 < Vs) (hps : 0 < ps)
    (hta : 0 < ta) :
    ta * (Ns ^ 2 / (2 * Vs)) * (4 * π / 3) * (√ps / a) ^ 3 = 2 * π / 3 * ta * (√ps) ^ 3 * Ns ^ 2 / (Vs * a ^ 3) := by
  ring

/-- The time per ion and wave vector, times the number of ions and the number of wave vectors within the cutoff 2a√ps, equals (2/(3π²))·tb·ps^(3/2)·Ns·Vs·a³. -/
theorem fourier_time_at_fixed_accuracy (a Ns Vs ps tb : ℝ) (ha : 0 < a) (hNs : 0 < Ns) (hVs : 0 < Vs) (hps : 0 < ps)
    (htb : 0 < tb) :
    tb * Ns * (Vs / (2 * (2 * π) ^ 3)) * (4 * π / 3) * (2 * a * √ps) ^ 3 = 2 / (3 * π ^ 2) * tb * (√ps) ^ 3 * Ns * Vs * a ^ 3 := by
  field_simp
  ring

/-- With kh = 2πu/3, u > 0 and u ≠ 3, the ratio kh/(2π − kh) that enters the nearest alias weight equals u/(3 − u). -/
theorem mode_to_nearest_alias_wave_number_ratio (u : ℝ) (hu : 0 < u) (hne : 2 * π - 2 * π * u / 3 ≠ 0) (hne1 : 3 - u ≠ 0) :
    2 * π * u / 3 / (2 * π - 2 * π * u / 3) = u / (3 - u) := by
  field_simp

end EwaldSummationCostsOfTheTwo
